import Mathlib

/-!
# Chloride extraction from spheres into a finite bath: surface relations in the Laplace domain

Chloride, initially at uniform concentration c₀, diffuses with diffusivity D from identical spheres of radius a into a stirred, initially chloride-free bath of concentration c_b. The outward surface flux is k(c − K·c_b), with transfer coefficient k and partition coefficient K. Laplace transforms are taken in the reduced time Dt/a², with variable q². With x the distance from the centre divided by a, the transform of the relative concentration c/c₀ is U = 1/q² − Amp·sinh(qx)/(x·sinh q), with amplitude Amp. The symbol gq stands for q·coth q − 1. Phi is the transform of the extracted fraction; the chloride balance gives q²·Phi = 3·Amp·gq. rBiot = D/(ka) is the reciprocal Biot number, and rbath = K·V_p/V_b is the reciprocal relative bath capacity (V_p: total sphere volume, V_b: bath volume). The transformed surface condition reads rBiot·Amp·gq = 1/q² − Amp − rbath·Phi.
-/

open Real

namespace ChlorideExtractionFromSpheresIntoA

/-- For positive q and Amp, the negative gradient −∂U/∂x of the transformed concentration at the sphere surface x = 1 equals Amp·gq. -/
theorem transformed_concentration_surface_gradient (q Amp gq : ℝ) (hq : 0 < q) (hAmp : 0 < Amp) (egq : gq = q / tanh q - 1) :
    -deriv (fun x ↦ 1 / q ^ 2 - Amp * sinh (q * x) / (x * sinh q)) 1 = Amp * gq := by
  subst egq
  have hder : HasDerivAt (fun x ↦ 1 / q ^ 2 - Amp * sinh (q * x) / (x * sinh q)) _ 1 :=
    ((((hasDerivAt_id' _).const_mul q).sinh.const_mul Amp).fun_div ((hasDerivAt_id' _).mul_const (sinh q)) (by positivity)).const_sub (1 / q ^ 2)
  rw [hder.deriv]
  rw [Real.tanh_eq_sinh_div_cosh]
  field_simp

/-- For positive q, rBiot and rbath and nonzero denominators, the transform Phi given by 1/(q²·Phi) = q²/(3·gq) + q²·rBiot/3 + rbath satisfies the transformed surface condition with Amp replaced by q²·Phi/(3·gq). -/
theorem extracted_fraction_transform_satisfies_surface_condition (q rBiot rbath gq Phi : ℝ) (hq : 0 < q) (hrBiot : 0 < rBiot) (hrbath : 0 < rbath)
    (hne : q ^ 2 * (q ^ 2 / (3 * gq) + q ^ 2 * rBiot / 3 + rbath) ≠ 0) (hne1 : 3 * gq ≠ 0)
    (egq : gq = q / tanh q - 1)
    (ePhi : Phi = 1 / (q ^ 2 * (q ^ 2 / (3 * gq) + q ^ 2 * rBiot / 3 + rbath))) :
    rBiot * q ^ 2 * Phi / 3 = 1 / q ^ 2 - q ^ 2 * Phi / (3 * gq) - rbath * Phi := by
  subst ePhi egq
  grind

end ChlorideExtractionFromSpheresIntoA
